import Mathlib

/-!
# Rise and fall delays versus width ratio in a complementary GaN inverter chain

In a chain of identical complementary GaN inverters, each output drives the constant gate load Cg·Lx·Wx·(1+r). Here Cg is gate capacitance per area, Lx gate length, Wx the n-channel width and r·Wx the p-channel width. The constant electron and hole mobilities are mua and mub, with m = mua/mub > 1 and q = √m. Inputs are ideal steps; delays end at half the supply V. Both transistors have gate overdrive b. With u the voltage magnitude across the conducting transistor (mobility μ, width W), the gradual-channel current is μ·Cg·(W/Lx)·g(u), where g(u) = b·u−u²/2 for u ≤ b and b²/2 beyond. The delay is K·load·Lx/(μ·Cg·W), with K = ∫du/g(u) from V/2 to V. The fall time is t₀(1+r) and the rise time t₀(1+r)m/r, where t₀ = K·Lx²/mua. Their mean is least at r=q; they match at r=q².
-/

open Real

namespace RiseAndFallDelaysVersusWidth

/-- Below saturation, the delay integrand 1/(b·u − u²/2) splits into the partial fractions (1/u + 1/(2b − u))/b, for positive u and b and nonzero denominators. -/
theorem delay_integrand_partial_fractions (u b : ℝ) (hu : 0 < u) (hb : 0 < b) (hne : b * u - u ^ 2 / 2 ≠ 0) (hne1 : 2 * b - u ≠ 0) :
    1 / (b * u - u ^ 2 / 2) = (1 / u + 1 / (2 * b - u)) / b := by
  grind

/-- With the next inverter's gates as the load, the rise time divided by K equals (Lx²/mua)·(1 + r)·(mua/mub)/r. The gate capacitance per area and the n-channel width cancel. -/
theorem rise_time_independent_of_gate_capacitance_and_n_width (r Cg Lx Wx mua mub : ℝ) (hr : 0 < r) (hCg : 0 < Cg) (hLx : 0 < Lx) (hWx : 0 < Wx)
    (hmua : 0 < mua) (hmub : 0 < mub) :
    Cg * Lx * Wx * (1 + r) * Lx / (mub * Cg * r * Wx) = Lx ^ 2 / mua * (1 + r) * (mua / mub) / r := by
  field_simp

/-- In units of t₀, the rise time (1 + q)·q at width ratio r = q minus the rise time 1 + q² at the matched-edge ratio r = q² equals q − 1. -/
theorem rise_time_decrease_from_matching_edges (q : ℝ) (hq : 0 < q) :
    (1 + q) * q - (1 + q ^ 2) = q - 1 := by
  ring

/-- In units of t₀, the fall time 1 + q² at the matched-edge ratio r = q² minus the fall time 1 + q at width ratio r = q equals q·(q − 1). -/
theorem fall_time_increase_from_matching_edges (q : ℝ) (hq : 0 < q) :
    1 + q ^ 2 - (1 + q) = q * (q - 1) := by
  ring

end RiseAndFallDelaysVersusWidth
